import Mathlib

/-!
# Sensitivity of a stepped-surface jellium model to the atom spacing

A stepped metal surface is modelled as jellium whose positive background ends in a sawtooth. The electron edge is a copy of this sawtooth with its height scaled. The stepped face has a lower work function than the flat face, and del1 is the size of that drop. The peak-to-peak height of the electron edge is g1, a1 is the atom spacing in a close-packed row, and c1 is the ratio of the background's peak-to-peak height to a1, so that this height is c1·a1.

The model gives the background density as (24ε₀/e²)·del1/((c1·a1)² − g1²), with ε₀ the vacuum permittivity and e the elementary charge. At the same density, a flat electron edge would give the drop del1/(1 − g1²/(c1·a1)²).
-/

open Real

namespace SensitivityOfASteppedSurfaceJellium

/-- The logarithmic derivative of del1/((c1·a1)² − g1²), to which the background density is proportional, with respect to the logarithm of the atom spacing is −2(c1·a1)²/((c1·a1)² − g1²). The work function drop, the height of the electron edge and c1 are held fixed. -/
theorem background_density_log_derivative_in_atom_spacing (del1 g1 a1 c1 : ℝ) (hdel1 : 0 < del1) (hg1 : 0 < g1) (ha1 : 0 < a1) (hc1 : 0 < c1)
    (hne : (c1 * a1) ^ 2 - g1 ^ 2 ≠ 0) :
    a1 * deriv (fun a1 ↦ del1 / ((c1 * a1) ^ 2 - g1 ^ 2)) a1 * ((c1 * a1) ^ 2 - g1 ^ 2) / del1 = (-2) * (c1 * a1) ^ 2 / ((c1 * a1) ^ 2 - g1 ^ 2) := by
  have hder : HasDerivAt (fun a1 ↦ del1 / ((c1 * a1) ^ 2 - g1 ^ 2)) _ a1 :=
    (hasDerivAt_const _ del1).fun_div ((((hasDerivAt_id' _).const_mul c1).fun_pow 2).sub_const (g1 ^ 2)) hne
  rw [hder.deriv]
  field_simp
  ring

/-- The logarithmic derivative of the work function drop for a flat electron edge with respect to the logarithm of the atom spacing is −2·g1²/((c1·a1)² − g1²). The quantities del1, g1 and c1 are held fixed. -/
theorem flat_edge_drop_log_derivative_in_atom_spacing (del1 g1 a1 c1 : ℝ) (hdel1 : 0 < del1) (hg1 : 0 < g1) (ha1 : 0 < a1) (hc1 : 0 < c1)
    (hne : 1 - g1 ^ 2 / (c1 * a1) ^ 2 ≠ 0) (hne1 : (c1 * a1) ^ 2 - g1 ^ 2 ≠ 0) :
    a1 * deriv (fun a1 ↦ del1 / (1 - g1 ^ 2 / (c1 * a1) ^ 2)) a1 * (1 - g1 ^ 2 / (c1 * a1) ^ 2) / del1 = (-2) * g1 ^ 2 / ((c1 * a1) ^ 2 - g1 ^ 2) := by
  have hder : HasDerivAt (fun a1 ↦ del1 / (1 - g1 ^ 2 / (c1 * a1) ^ 2)) _ a1 :=
    (hasDerivAt_const _ del1).fun_div (((hasDerivAt_const _ (g1 ^ 2)).fun_div (((hasDerivAt_id' _).const_mul c1).fun_pow 2) (by positivity)).const_sub 1) hne
  rw [hder.deriv]
  field_simp
  ring

end SensitivityOfASteppedSurfaceJellium
